import Mathlib

/-!
# Current transfer and added resistance at a void in a lined wire

A wire consists of a metal core and a conducting liner, separated by a thin resistive interlayer. A void interrupts the core over its full cross-section, and the liner carries the whole steady current past it. All conductors are ohmic with constant coefficients. The core has resistance rm per length, the liner has resistance rl per length, and rs = rm + rl. The interlayer has conductance g per length of line, which gives the transfer length 1/√(g·(rm + rl)). A core segment of length a lies between a void edge and a metal strap that joins core and liner. The excess liner current is the liner current beyond the fraction rm/rs of the total current that the liner carries in an intact line. The symbol kap stands for rl²/rs, the coefficient of the void length in the added resistance.
-/

open Real

namespace CurrentTransferAndAddedResistanceAt

/-- At the void edge, the hyperbolic-cosine profile of the excess liner current, divided by the total current, has the value rl/rs. This is the fraction of the current that the core carries in an intact line. -/
theorem excess_liner_current_at_void_edge (a rm rl g rs : ℝ) (ha : 0 < a) (hrm : 0 < rm) (hrl : 0 < rl) (hg : 0 < g)
    (ers : rs = rm + rl) :
    rl / (rm + rl) * cosh ((a - 0) / (1 / √(g * (rm + rl)))) / cosh (a / (1 / √(g * (rm + rl)))) = rl / rs := by
  subst ers
  field_simp
  ring

/-- The resistance per length of the liner alone exceeds that of core and liner in parallel by kap = rl²/rs. -/
theorem liner_sub_parallel_resistance_eq_kap (rm rl rs kap : ℝ) (hrm : 0 < rm) (hrl : 0 < rl) (ers : rs = rm + rl)
    (ekap : kap = rl ^ 2 / rs) :
    rl - rl * rm / rs = kap := by
  subst ekap ers
  field_simp
  ring

end CurrentTransferAndAddedResistanceAt
